import Mathlib

/-!
# Reactant Purge from a Well-Mixed Reactor

A reactor of fixed volume v is purged with inert gas after a reactant dose. The gas is ideal, perfectly mixed and at constant temperature. Reactant leaves only through the outlet, and none returns. The time t counts from the end of the dose, a is the reactant's partial pressure at t = 0, and s is the constant volumetric removal rate, measured at the reactor outlet. Where the walls release reactant, gs is their constant molar release rate times the gas constant and the absolute temperature; otherwise there is no wall source.

Between reactor and pump sits a throttle, with the same temperature on both sides and no accumulation of gas. Here q is the throughput (pressure times volumetric rate), w the volumetric rate at the pump inlet, and cv the throttle's conductance, which is q divided by the pressure drop across the throttle.
-/

open Real

namespace ReactantPurgeFromAWellMixed

/-- The throughput divided by the total reactor pressure q/w + q/cv equals w·cv/(w + cv). This is the volumetric removal rate at the reactor outlet, expressed by the pump rate and the throttle conductance. -/
theorem removal_rate_of_throttled_pump (cv w q : ℝ) (hcv : 0 < cv) (hw : 0 < w) (hq : 0 < q) :
    q / (q / w + q / cv) = w * cv / (w + cv) := by
  field_simp
  ring

/-- Without a wall source, the partial pressure a·exp(−s·t/v) satisfies the molar balance of the reactant: its time derivative is −s/v times the partial pressure itself. -/
theorem exponential_decay_satisfies_purge_balance (v s t a : ℝ) (hv : 0 < v) (hs : 0 < s) (ht : 0 < t) (ha : 0 < a) :
    deriv (fun t ↦ a * exp ((-s) * t / v)) t = (-s) / v * a * exp ((-s) * t / v) := by
  have hder : HasDerivAt (fun t ↦ a * exp ((-s) * t / v)) _ t :=
    (((hasDerivAt_id' _).const_mul (-s)).div_const v).exp.const_mul a
  rw [hder.deriv]
  ring

/-- With a constant release from the walls, the partial pressure p = gs/s + (a − gs/s)·exp(−s·t/v) satisfies the molar balance of the reactant: its time derivative is (gs − s·p)/v. -/
theorem partial_pressure_with_wall_source_satisfies_balance (v s t a gs : ℝ) (hv : 0 < v) (hs : 0 < s) (ht : 0 < t) (ha : 0 < a) (hgs : 0 < gs) :
    deriv (fun t ↦ gs / s + (a - gs / s) * exp ((-s) * t / v)) t = (gs - s * (gs / s + (a - gs / s) * exp ((-s) * t / v))) / v := by
  have hder : HasDerivAt (fun t ↦ gs / s + (a - gs / s) * exp ((-s) * t / v)) _ t :=
    ((((hasDerivAt_id' _).const_mul (-s)).div_const v).exp.const_mul (a - gs / s)).const_add (gs / s)
  rw [hder.deriv]
  field_simp
  ring

end ReactantPurgeFromAWellMixed
